import Mathlib

/-!
# Mode heat capacity and the Grüneisen sum in thermal expansion

The vibrations of a cubic crystal are treated as independent harmonic modes whose frequencies depend on the volume alone. The linear thermal expansion coefficient is then the sum over modes of Grüneisen parameter times heat capacity, divided by 3BV, with B the isothermal bulk modulus and V the volume.

For a single mode of angular frequency ω, tau is the absolute temperature and th = ħω/k_B is the mode frequency expressed as a temperature. Energy and heat capacity are in units of k_B.

For a set of three modes, p1, p2, p3 are the Grüneisen parameters −d ln ω/d ln V, here all positive, and q1, q2, q3 are the heat capacities at constant volume. Their unweighted means are pm and qm.
-/

open Real

namespace ModeHeatCapacityAndTheGr

/-- The derivative of a harmonic mode's mean energy with respect to temperature, at fixed frequency and in units of k_B, is x²eˣ/(eˣ − 1)² with x = th/tau. The mean energy includes the zero-point term th/2. -/
theorem deriv_mode_energy_eq_heat_capacity (tau th : ℝ) (htau : 0 < tau) (hth : 0 < th) (hne : exp (th / tau) - 1 ≠ 0)
    (hne1 : (exp (th / tau) - 1) ^ 2 ≠ 0) :
    deriv (fun tau ↦ th / 2 + th / (exp (th / tau) - 1)) tau = (th / tau) ^ 2 * exp (th / tau) / (exp (th / tau) - 1) ^ 2 := by
  have hder : HasDerivAt (fun tau ↦ th / 2 + th / (exp (th / tau) - 1)) _ tau :=
    ((hasDerivAt_const _ th).fun_div (((hasDerivAt_const _ th).fun_div (hasDerivAt_id' _) (by positivity)).exp.sub_const 1) hne).const_add (th / 2)
  rw [hder.deriv]
  ring

/-- For three modes, the sum of Grüneisen parameter times heat capacity equals three times the product of their unweighted means, plus the sum over modes of the products of the deviations from these means. -/
theorem gruneisen_sum_eq_mean_product_add_deviations (p1 p2 p3 q1 q2 q3 pm qm : ℝ) (hp1 : 0 < p1) (hp2 : 0 < p2) (hp3 : 0 < p3) (hq1 : 0 < q1)
    (hq2 : 0 < q2) (hq3 : 0 < q3) (epm : pm = (p1 + p2 + p3) / 3)
    (eqm : qm = (q1 + q2 + q3) / 3) :
    p1 * q1 + p2 * q2 + p3 * q3 = 3 * pm * qm + (p1 - pm) * (q1 - qm) + (p2 - pm) * (q2 - qm) + (p3 - pm) * (q3 - qm) := by
  subst eqm epm
  ring

end ModeHeatCapacityAndTheGr
